import Mathlib

/-!
# Adsorbate coverage and water stability line of a polar oxide surface

A polar crystal slab consists of Nb pairs of planes with charges +Ze and −Ze per surface cell of area A. R1 is the spacing within a pair, R2 that between pairs. Adsorbates put charge −e times the coverage on the first, positive plane and the opposite charge on the last; the field outside is zero.

In a closed vessel, a fraction x of Mc surface cells is hydroxylated, each holding mm waters. E1 and E2 are the hydroxylated and dry slab energies per cell, E3 that of a free water molecule. Of Nt water molecules, Ng form an ideal gas; kt is the thermal energy kT, and qV the one-molecule partition function, with energies counted from E3. Patch boundary energy is neglected.

For the stability line, water is a classical rigid rotor, t is kT, and w is the hydration energy per water molecule, negative when uptake releases energy.
-/

open Real

namespace AdsorbateCoverageAndWaterStabilityLine

/-- At the coverage Z·R1/(R1 + R2), the potential drop from the first plane to the last, in units of e/(ε₀A), is Z·R1·R2/(R1 + R2), whatever the number of plane pairs. -/
theorem potential_drop_at_compensating_coverage (Z R1 R2 Nb : ℝ) (hZ : 0 < Z) (hR1 : 0 < R1) (hR2 : 0 < R2) (hNb : 0 < Nb) :
    Nb * (Z * R1 - Z * R1 / (R1 + R2) * (R1 + R2)) + Z * R1 / (R1 + R2) * R2 = Z * R1 * R2 / (R1 + R2) := by
  field_simp
  ring

/-- The derivative of the vessel's free energy with respect to the hydroxylated fraction x is the number of cells times the sum of the hydration energy per cell, E1 − E2 − mm·E3, and the gas term mm·kt·log(qV/Ng). -/
theorem deriv_free_energy_wrt_hydroxylated_fraction (x Mc mm Nt E1 E2 E3 kt qV Ng : ℝ) (hx : 0 < x) (hMc : 0 < Mc) (hmm : 0 < mm)
    (hNt : 0 < Nt) (hE1 : 0 < E1) (hE2 : 0 < E2) (hE3 : 0 < E3) (hkt : 0 < kt) (hqV : 0 < qV)
    (hne : Nt - mm * Mc * x ≠ 0) (hne1 : Ng ≠ 0) (eNg : Ng = Nt - mm * Mc * x) :
    deriv (fun x ↦ Mc * (x * E1 + (1 - x) * E2) + (Nt - mm * Mc * x) * E3 - (Nt - mm * Mc * x) * kt * (log (qV / (Nt - mm * Mc * x)) + 1)) x = Mc * (E1 - E2 - mm * E3 + mm * kt * log (qV / Ng)) := by
  subst eNg
  have hder : HasDerivAt (fun x ↦ Mc * (x * E1 + (1 - x) * E2) + (Nt - mm * Mc * x) * E3 - (Nt - mm * Mc * x) * kt * (log (qV / (Nt - mm * Mc * x)) + 1)) _ x :=
    (((((hasDerivAt_id' _).mul_const E1).fun_add (((hasDerivAt_id' _).const_sub 1).mul_const E2)).const_mul Mc).fun_add ((((hasDerivAt_id' _).const_mul (mm * Mc)).const_sub Nt).mul_const E3)).fun_sub (((((hasDerivAt_id' _).const_mul (mm * Mc)).const_sub Nt).mul_const kt).fun_mul ((((hasDerivAt_const _ qV).fun_div (((hasDerivAt_id' _).const_mul (mm * Mc)).const_sub Nt) hne).log (by positivity)).add_const 1))
  rw [hder.deriv]
  grind

/-- The logarithm of the water pressure on the stability line is 4·log t + w/t up to a constant. Its derivative with respect to t, multiplied by t², is 4t − w. -/
theorem slope_of_log_stability_pressure (t w : ℝ) (ht : 0 < t) :
    t ^ 2 * deriv (fun t ↦ 4 * log t + w / t) t = 4 * t - w := by
  have hder : HasDerivAt (fun t ↦ 4 * log t + w / t) _ t :=
    (((hasDerivAt_id' _).log (by positivity)).const_mul 4).fun_add ((hasDerivAt_const _ w).fun_div (hasDerivAt_id' _) (by positivity))
  rw [hder.deriv]
  field_simp
  ring

end AdsorbateCoverageAndWaterStabilityLine
